import Mathlib

/-!
# Charging energies and susceptibility sums for one island of a Josephson array in mean field

In the mean-field quantum phase model of a Josephson array at zero temperature, each superconducting island has the Hamiltonian U(n − q)² − λ cos φ. Here n is the integer number of excess Cooper pairs, φ the phase and λ the field of the neighbours. U = 4E_C, with E_C = e²/2C and C the island's total capacitance, and q is the gate offset n_g, in pairs. For |q| < 1/2 and λ = 0 the ground state has n = 0. Dp, Dn, E2p and E2n are the charging energies of the states n = +1, −1, +2 and −2, each minus that of n = 0. The symbol chis stands for 1/(U(1 − 4q²)), the susceptibility χ in the second-order ground-state energy shift −χλ²/2. The premises include U > 0, q > 0 and nonzero denominators.
-/

open Real

namespace ChargingEnergiesAndSusceptibilitySumsFor

/-- Adding one Cooper pair to the state n = 0 changes the charging energy by U(1 − 2q). -/
theorem cost_of_adding_one_pair (q U Dp : ℝ) (hq : 0 < q) (hU : 0 < U) (eDp : Dp = U * ((1 - q) ^ 2 - q ^ 2)) :
    Dp = U * (1 - 2 * q) := by
  subst eDp
  ring

/-- Removing one Cooper pair from the state n = 0 raises the charging energy by U(1 + 2q). -/
theorem cost_of_removing_one_pair (q U Dn : ℝ) (hq : 0 < q) (hU : 0 < U) (eDn : Dn = U * (((-1) - q) ^ 2 - q ^ 2)) :
    Dn = U * (1 + 2 * q) := by
  subst eDn
  ring

/-- Adding two Cooper pairs to the state n = 0 changes the charging energy by 4U(1 − q). -/
theorem cost_of_adding_two_pairs (q U E2p : ℝ) (hq : 0 < q) (hU : 0 < U) (eE2p : E2p = U * ((2 - q) ^ 2 - q ^ 2)) :
    E2p = 4 * U * (1 - q) := by
  subst eE2p
  ring

/-- Removing two Cooper pairs from the state n = 0 raises the charging energy by 4U(1 + q). -/
theorem cost_of_removing_two_pairs (q U E2n : ℝ) (hq : 0 < q) (hU : 0 < U) (eE2n : E2n = U * (((-2) - q) ^ 2 - q ^ 2)) :
    E2n = 4 * U * (1 + q) := by
  subst eE2n
  ring

/-- The mean of the inverse costs of adding and of removing one pair equals χ = 1/(U(1 − 4q²)). -/
theorem mean_of_inverse_costs_eq_susceptibility (q U Dn Dp chis : ℝ) (hq : 0 < q) (hU : 0 < U) (hne : U * (1 - 4 * q ^ 2) ≠ 0)
    (hne1 : Dp ≠ 0) (hne2 : Dn ≠ 0) (eDn : Dn = U * (((-1) - q) ^ 2 - q ^ 2))
    (eDp : Dp = U * ((1 - q) ^ 2 - q ^ 2)) (echis : chis = 1 / (U * (1 - 4 * q ^ 2))) :
    (1 / Dp + 1 / Dn) / 2 = chis := by
  subst echis eDp eDn
  grind

/-- The sum of the inverse squared costs of adding and of removing one pair, multiplied by 2χ, equals 4(1 + 4q²)χ³. -/
theorem sum_of_inverse_square_costs (q U Dn Dp chis : ℝ) (hq : 0 < q) (hU : 0 < U) (hne : U * (1 - 4 * q ^ 2) ≠ 0)
    (hne1 : Dp ^ 2 ≠ 0) (hne2 : Dn ^ 2 ≠ 0) (eDn : Dn = U * (((-1) - q) ^ 2 - q ^ 2))
    (eDp : Dp = U * ((1 - q) ^ 2 - q ^ 2)) (echis : chis = 1 / (U * (1 - 4 * q ^ 2))) :
    2 * chis * (1 / Dp ^ 2 + 1 / Dn ^ 2) = 4 * (1 + 4 * q ^ 2) * chis ^ 3 := by
  subst echis eDp eDn
  grind

/-- The inverse squared cost of adding one pair minus the inverse squared cost of removing one pair equals 8qχ². -/
theorem difference_of_inverse_square_costs (q U Dn Dp chis : ℝ) (hq : 0 < q) (hU : 0 < U) (hne : U * (1 - 4 * q ^ 2) ≠ 0)
    (hne1 : Dp ^ 2 ≠ 0) (hne2 : Dn ^ 2 ≠ 0) (eDn : Dn = U * (((-1) - q) ^ 2 - q ^ 2))
    (eDp : Dp = U * ((1 - q) ^ 2 - q ^ 2)) (echis : chis = 1 / (U * (1 - 4 * q ^ 2))) :
    1 / Dp ^ 2 - 1 / Dn ^ 2 = 8 * q * chis ^ 2 := by
  subst echis eDp eDn
  grind

end ChargingEnergiesAndSusceptibilitySumsFor
